import Mathlib

/-!
# Poirier–Tarantola logarithmic equation of state

A solid is compressed or expanded at fixed temperature by uniform scaling of all lengths. Its Helmholtz free energy F is assumed to be a cubic polynomial in the Hencky (logarithmic) strain, and the pressure is P = −dF/dV. The volume is v, and v0 is its equilibrium value at P = 0. The isothermal bulk modulus is K = −V dP/dV, with value k0 > 0 at P = 0. The variable u = ln(v0/v) is positive in compression, and the Hencky strain is −u/3. The parameter a is the pressure derivative dK/dP at P = 0, minus 2. The reduced pressure is pr = P/k0, and the reduced bulk modulus is kap = K/k0. Den = 1 + (1 + a)u + au²/2 is the polynomial factor in kap = exp(u)·Den, and kd is dK/dP at compression u.
-/

open Real

namespace PoirierTarantolaLogarithmicEquationOfState

/-- The free energy relative to its value at v0, written as a cubic polynomial in the Hencky strain −u/3, equals its form in u. -/
theorem free_energy_hencky_strain_eq_log_volume_form (u a v0 k0 : ℝ) (hu : 0 < u) (ha : 0 < a) (hv0 : 0 < v0) (hk0 : 0 < k0) :
    9 * k0 * v0 / 2 * (((-u) / 3) ^ 2 - a * ((-u) / 3) ^ 3) = k0 * v0 * (u ^ 2 / 2 + a * u ^ 3 / 6) := by
  ring

/-- The negative volume derivative of the cubic logarithmic free energy is the pressure k0 (v0/v) [ln(v0/v) + a ln(v0/v)²/2]. -/
theorem pressure_eq_neg_deriv_free_energy (a v v0 k0 : ℝ) (ha : 0 < a) (hv : 0 < v) (hv0 : 0 < v0) (hk0 : 0 < k0) :
    -deriv (fun v ↦ k0 * v0 * ((log (v0 / v)) ^ 2 / 2 + a * (log (v0 / v)) ^ 3 / 6)) v = k0 * (v0 / v) * (log (v0 / v) + a * (log (v0 / v)) ^ 2 / 2) := by
  have hder : HasDerivAt (fun v ↦ k0 * v0 * ((log (v0 / v)) ^ 2 / 2 + a * (log (v0 / v)) ^ 3 / 6)) _ v :=
    ((((((hasDerivAt_const _ v0).fun_div (hasDerivAt_id' _) (by positivity)).log (by positivity)).fun_pow 2).div_const 2).fun_add ((((((hasDerivAt_const _ v0).fun_div (hasDerivAt_id' _) (by positivity)).log (by positivity)).fun_pow 3).const_mul a).div_const 6)).const_mul (k0 * v0)
  rw [hder.deriv]
  field_simp
  ring

/-- For the logarithmic pressure law, −V dP/dV gives the bulk modulus k0 (v0/v) [1 + (1 + a) ln(v0/v) + a ln(v0/v)²/2]. -/
theorem bulk_modulus_from_pressure (a v v0 k0 : ℝ) (ha : 0 < a) (hv : 0 < v) (hv0 : 0 < v0) (hk0 : 0 < k0) :
    (-v) * deriv (fun v ↦ k0 * (v0 / v) * (log (v0 / v) + a * (log (v0 / v)) ^ 2 / 2)) v = k0 * (v0 / v) * (1 + (1 + a) * log (v0 / v) + a * (log (v0 / v)) ^ 2 / 2) := by
  have hder : HasDerivAt (fun v ↦ k0 * (v0 / v) * (log (v0 / v) + a * (log (v0 / v)) ^ 2 / 2)) _ v :=
    (((hasDerivAt_const _ v0).fun_div (hasDerivAt_id' _) (by positivity)).const_mul k0).fun_mul ((((hasDerivAt_const _ v0).fun_div (hasDerivAt_id' _) (by positivity)).log (by positivity)).fun_add ((((((hasDerivAt_const _ v0).fun_div (hasDerivAt_id' _) (by positivity)).log (by positivity)).fun_pow 2).const_mul a).div_const 2))
  rw [hder.deriv]
  field_simp
  ring

/-- The u-derivative of the reduced bulk modulus divided by that of the reduced pressure equals kd = 1 + (1 + a + au)/Den, provided the latter derivative is nonzero. -/
theorem bulk_modulus_pressure_deriv_eq_ratio_of_derivs (u a Den kd : ℝ) (hu : 0 < u) (ha : 0 < a)
    (hne : deriv (fun u ↦ exp u * (u + a * u ^ 2 / 2)) u ≠ 0)
    (eDen : Den = 1 + (1 + a) * u + a * u ^ 2 / 2) (ekd : kd = 1 + (1 + a + a * u) / Den) :
    deriv (fun u ↦ exp u * (1 + (1 + a) * u + a * u ^ 2 / 2)) u / deriv (fun u ↦ exp u * (u + a * u ^ 2 / 2)) u = kd := by
  subst ekd eDen
  have hder1 : HasDerivAt (fun u ↦ exp u * (1 + (1 + a) * u + a * u ^ 2 / 2)) _ u :=
    (hasDerivAt_id' _).exp.fun_mul ((((hasDerivAt_id' _).const_mul (1 + a)).const_add 1).fun_add ((((hasDerivAt_id' _).fun_pow 2).const_mul a).div_const 2))
  have hder2 : HasDerivAt (fun u ↦ exp u * (u + a * u ^ 2 / 2)) _ u :=
    (hasDerivAt_id' _).exp.fun_mul ((hasDerivAt_id' _).fun_add ((((hasDerivAt_id' _).fun_pow 2).const_mul a).div_const 2))
  rw [hder1.deriv, hder2.deriv]
  field_simp
  ring

/-- The pressure derivative kd of the bulk modulus can be written as a single fraction with denominator Den. -/
theorem bulk_modulus_pressure_deriv_as_single_fraction (u a Den kd : ℝ) (hu : 0 < u) (ha : 0 < a) (eDen : Den = 1 + (1 + a) * u + a * u ^ 2 / 2)
    (ekd : kd = 1 + (1 + a + a * u) / Den) :
    (2 + a + (1 + 2 * a) * u + a * u ^ 2 / 2) / Den = kd := by
  subst ekd eDen
  field_simp
  ring

/-- The derivative of dK/dP with respect to u equals P/K − (kd² − 3kd + 3). -/
theorem deriv_kd_in_terms_of_pressure_and_modulus (u a Den kap kd pr : ℝ) (hu : 0 < u) (ha : 0 < a)
    (eDen : Den = 1 + (1 + a) * u + a * u ^ 2 / 2) (ekap : kap = exp u * Den)
    (ekd : kd = 1 + (1 + a + a * u) / Den) (epr : pr = exp u * (u + a * u ^ 2 / 2)) :
    deriv (fun u ↦ 1 + (1 + a + a * u) / (1 + (1 + a) * u + a * u ^ 2 / 2)) u = pr / kap - (kd ^ 2 - 3 * kd + 3) := by
  subst epr ekd ekap eDen
  have hder : HasDerivAt (fun u ↦ 1 + (1 + a + a * u) / (1 + (1 + a) * u + a * u ^ 2 / 2)) _ u :=
    ((((hasDerivAt_id' _).const_mul a).const_add (1 + a)).fun_div ((((hasDerivAt_id' _).const_mul (1 + a)).const_add 1).fun_add ((((hasDerivAt_id' _).fun_pow 2).const_mul a).div_const 2)) (by positivity)).const_add 1
  rw [hder.deriv]
  field_simp
  ring

/-- The derivative of dK/dP with respect to u equals −[1 + a + a² + a(1 + a)u + a²u²/2]/Den². -/
theorem deriv_kd_explicit_in_log_compression (u a Den : ℝ) (hu : 0 < u) (ha : 0 < a) (eDen : Den = 1 + (1 + a) * u + a * u ^ 2 / 2) :
    deriv (fun u ↦ 1 + (1 + a + a * u) / (1 + (1 + a) * u + a * u ^ 2 / 2)) u = (-(1 + a + a ^ 2 + a * (1 + a) * u + a ^ 2 * u ^ 2 / 2)) / Den ^ 2 := by
  subst eDen
  have hder : HasDerivAt (fun u ↦ 1 + (1 + a + a * u) / (1 + (1 + a) * u + a * u ^ 2 / 2)) _ u :=
    ((((hasDerivAt_id' _).const_mul a).const_add (1 + a)).fun_div ((((hasDerivAt_id' _).const_mul (1 + a)).const_add 1).fun_add ((((hasDerivAt_id' _).fun_pow 2).const_mul a).div_const 2)) (by positivity)).const_add 1
  rw [hder.deriv]
  ring

end PoirierTarantolaLogarithmicEquationOfState
